import Mathlib

/-!
# Laser ranging on a Lambertian target: far-field étendue and matched-filter timing variance

A pulsed laser lights a Lambertian target at distance d; a lens collects the echo. For target and lens elements with sideways separation q, y = q²/d², and the étendue integrand is 1/d² times 1/(1+y)².

Signal counts have a Gaussian time density g with standard deviation sg. Ns is the mean signal count per pulse, bs the steady ambient count rate, and Ms the number of independent pulses pooled. Counts in disjoint time bins are independent, with variance equal to their mean. A matched filter estimates the delay using the weight w(u) = u·exp(−u²/(2·sg²)), where u is time from the echo's centre. To first order, the estimate's variance is ∫w²(Ns·g+bs)du / [Ms·Ns²·(∫w′g du)²], with w′ = dw/du. This formula and the integrals ∫w²g du = sg²/(3√3), ∫w²du = √π·sg³/2 and ∫w′g du = 1/(2√2) are taken as given.
-/

open Real

namespace LaserRangingOnALambertianTarget

/-- For y > 0, the factor 1/(1 + y)² of the étendue integrand exceeds its linear approximation 1 − 2y by exactly y²(3 + 2y)/(1 + y)². -/
theorem etendue_factor_minus_linear_approximation (y : ℝ) (hy : 0 < y) :
    1 / (1 + y) ^ 2 - (1 - 2 * y) = y ^ 2 * (3 + 2 * y) / (1 + y) ^ 2 := by
  field_simp
  ring

/-- With the values of the Gaussian integrals inserted and all parameters positive, the first-order timing variance of the matched filter equals the signal shot-noise term (8/(3√3))·sg²/(Ms·Ns) plus the ambient shot-noise term 4√π·bs·sg³/(Ms·Ns²). -/
theorem timing_variance_eq_signal_term_add_ambient_term (sg Ns bs Ms : ℝ) (hsg : 0 < sg) (hNs : 0 < Ns) (hbs : 0 < bs) (hMs : 0 < Ms) :
    (Ns * sg ^ 2 / (3 * √3) + bs * √π * sg ^ 3 / 2) / (Ms * Ns ^ 2 * (1 / (2 * √2)) ^ 2) = 8 / (3 * √3) * sg ^ 2 / (Ms * Ns) + 4 * √π * bs * sg ^ 3 / (Ms * Ns ^ 2) := by
  field_simp
  rw [Real.sq_sqrt (by positivity)]
  ring

end LaserRangingOnALambertianTarget
